import Mathlib

/-!
# Fluorine-atom loss in an adapter behind a remote plasma source

Fluorine atoms, dilute in an ideal gas, flow from a remote source through a cylindrical adapter as a plug without axial mixing. Temperature, feed molar flow and the atom mole fraction at the source exit are fixed, and the pressure is uniform. Two loss channels are treated separately.

Wall loss is first order, with a rate constant independent of pressure. Here q is the pressure divided by the pressure at which the wall-loss rate constant times the residence time equals 1. The atom density at the adapter exit is proportional to q·exp(−q).

Three-body recombination occurs at k₃n²M events per unit volume and time, each removing two atoms, where n is the atom density and M the total number density. Here b = 2k₃M², xs is the atom mole fraction at the source exit, and t is the time since the gas left the source.
-/

open Real

namespace FluorineAtomLossInAnAdapter

/-- With wall loss only, the logarithmic slope of the exit atom density with respect to pressure is 1 − q. -/
theorem log_slope_of_exit_density_with_wall_loss (q : ℝ) (hq : 0 < q) :
    q * deriv (fun q ↦ log (q * exp (-q))) q = 1 - q := by
  have hder : HasDerivAt (fun q ↦ log (q * exp (-q))) _ q :=
    ((hasDerivAt_id' _).fun_mul (hasDerivAt_id' _).fun_neg.exp).log (by positivity)
  rw [hder.deriv]
  field_simp
  ring

/-- With three-body recombination only, the atom mole fraction x(t) = xs/(1 + b·xs·t) satisfies the rate equation dx/dt = −b·x². -/
theorem mole_fraction_satisfies_three_body_rate_equation (b xs t : ℝ) (hb : 0 < b) (hxs : 0 < xs) (ht : 0 < t) :
    deriv (fun t ↦ xs / (1 + b * xs * t)) t = (-b) * (xs / (1 + b * xs * t)) ^ 2 := by
  have hder : HasDerivAt (fun t ↦ xs / (1 + b * xs * t)) _ t :=
    (hasDerivAt_const _ xs).fun_div (((hasDerivAt_id' _).const_mul (b * xs)).const_add 1) (by positivity)
  rw [hder.deriv]
  field_simp
  ring

end FluorineAtomLossInAnAdapter
